import Mathlib

/-!
# Band slope near the Fermi surface of an electron gas with a global hybrid functional

An infinite, spin-unpolarised electron gas with doubly occupied plane waves is treated with a global hybrid functional, in Hartree atomic units. kk is the Fermi wavevector and aa the fraction of Fock exchange. Up to a constant, the band is k²/2 + aa·Σ(k), where Σ is the Fock self-energy. kap = k − kk is the distance from the Fermi wavevector, here positive.

For the interaction 1/r, the band slope near the Fermi surface is, to leading order, vLead = kk + (aa/π)(ln(2kk/kap) − 1), and the energy above the Fermi level is kap·(kk + (aa/π) ln(2kk/kap)).

For the screened interaction exp(−ll·r)/r, with screening wavevector ll, dΣ/dk at kk is 1/π times the integral of q(1 − q²/(2kk²))/(q² + ll²) over the momentum transfer q from 0 to 2kk.

These expressions are taken as given; the theorems verify one calculus step and one algebraic step.
-/

open Real

namespace BandSlopeNearTheFermiSurface

/-- For positive kk, aa and kap, the derivative with respect to kap of the leading-order energy above the Fermi level, kap·(kk + (aa/π) ln(2kk/kap)), equals the leading-order band slope vLead = kk + (aa/π)(ln(2kk/kap) − 1). -/
theorem deriv_leading_band_energy_eq_leading_slope (kk aa kap vLead : ℝ) (hkk : 0 < kk) (haa : 0 < aa) (hkap : 0 < kap)
    (evLead : vLead = kk + aa / π * (log (2 * kk / kap) - 1)) :
    deriv (fun kap ↦ kap * (kk + aa / π * log (2 * kk / kap))) kap = vLead := by
  subst evLead
  have hder : HasDerivAt (fun kap ↦ kap * (kk + aa / π * log (2 * kk / kap))) _ kap :=
    (hasDerivAt_id' _).fun_mul (((((hasDerivAt_const _ (2 * kk)).fun_div (hasDerivAt_id' _) (by positivity)).log (by positivity)).const_mul (aa / π)).const_add kk)
  rw [hder.deriv]
  field_simp
  ring

/-- For positive q, kk and ll, the integrand q(1 − q²/(2kk²))/(q² + ll²) of the screened exchange slope at the Fermi surface equals (1 + ll²/(2kk²))·q/(q² + ll²) minus q/(2kk²). -/
theorem screened_slope_integrand_partial_fractions (q kk ll : ℝ) (hq : 0 < q) (hkk : 0 < kk) (hll : 0 < ll) :
    q * (1 - q ^ 2 / (2 * kk ^ 2)) / (q ^ 2 + ll ^ 2) = (1 + ll ^ 2 / (2 * kk ^ 2)) * q / (q ^ 2 + ll ^ 2) - q / (2 * kk ^ 2) := by
  field_simp
  ring

end BandSlopeNearTheFermiSurface
